import Mathlib

/-!
# Kondo coupling flow and impurity entropy in a pseudogap band

A spin 1/2 couples antiferromagnetically, with exchange J, to electrons in a particle-hole symmetric band whose local density of states per spin is ρ(ε) = ρ₀|ε/D|^r for |ε| < D, with r > 0. As the cutoff Λ is lowered from D, put l = ln(D/Λ). The dimensionless coupling j = ρ(Λ)J(Λ) is taken to obey the second-order flow equation dj/dl = −rj + j². In the theorems, q is this coupling as a variable, j0 its starting value at l = 0, and jl its value at l.

In the screened phase, the impurity is taken to add a zero-energy level of weight r for each spin. With Zeeman splitting h and thermal energy tm = k_B·T, its free energy is F = −r·tm·[ln(1 + exp(h/(2·tm))) + ln(1 + exp(−h/(2·tm)))]. The impurity entropy in units of k_B is −∂F/∂tm.
-/

open Real

namespace KondoCouplingFlowAndImpurityEntropy

/-- At the threshold coupling q = r, the flow function −rq + q² has slope r with respect to q. -/
theorem flow_slope_at_threshold_eq_r (r : ℝ) (hr : 0 < r) :
    deriv (fun q ↦ (-r) * q + q ^ 2) r = r := by
  have hder : HasDerivAt (fun q ↦ (-r) * q + q ^ 2) _ r :=
    ((hasDerivAt_id' _).const_mul (-r)).fun_add ((hasDerivAt_id' _).fun_pow 2)
  rw [hder.deriv]
  ring

/-- For j0 > 0, the running coupling j(l) = r/(1 + (r/j0 − 1)·exp(rl)) satisfies dj/dl = −rj + j² at every l > 0 where its denominator is nonzero. -/
theorem running_coupling_solves_flow_equation (r l j0 jl : ℝ) (hr : 0 < r) (hl : 0 < l) (hj0 : 0 < j0)
    (hne : 1 + (r / j0 - 1) * exp (r * l) ≠ 0)
    (ejl : jl = r / (1 + (r / j0 - 1) * exp (r * l))) :
    deriv (fun l ↦ r / (1 + (r / j0 - 1) * exp (r * l))) l = (-r) * jl + jl ^ 2 := by
  subst ejl
  have hder : HasDerivAt (fun l ↦ r / (1 + (r / j0 - 1) * exp (r * l))) _ l :=
    (hasDerivAt_const _ r).fun_div ((((hasDerivAt_id' _).const_mul r).exp.const_mul (r / j0 - 1)).const_add 1) hne
  rw [hder.deriv]
  field_simp
  ring

/-- At zero Zeeman splitting and any positive temperature, the entropy −∂F/∂tm of a zero-energy level of weight r per spin is 2r·ln 2, in units of k_B. -/
theorem fractional_level_entropy_eq_two_r_log_two (r tm : ℝ) (hr : 0 < r) (htm : 0 < tm) :
    -deriv (fun tm ↦ (-r) * tm * (log (1 + exp (0 / (2 * tm))) + log (1 + exp ((-0) / (2 * tm))))) tm = 2 * r * log 2 := by
  have hder : HasDerivAt (fun tm ↦ (-r) * tm * (log (1 + exp (0 / (2 * tm))) + log (1 + exp ((-0) / (2 * tm))))) _ tm :=
    ((hasDerivAt_id' _).const_mul (-r)).fun_mul (((((hasDerivAt_const _ 0).fun_div ((hasDerivAt_id' _).const_mul 2) (by positivity)).exp.const_add 1).log (by positivity)).fun_add ((((hasDerivAt_const _ (-0)).fun_div ((hasDerivAt_id' _).const_mul 2) (by positivity)).exp.const_add 1).log (by positivity)))
  rw [hder.deriv]
  simp
  ring

end KondoCouplingFlowAndImpurityEntropy
